import Mathlib

/-!
# Read energy and thermal noise in an analogue dot product

Ohmic cells connect rows at constant voltages to a column line held at zero potential, and a noiseless integrator collects the column current for a time tw. The cells carry independent white thermal noise of equilibrium strength, so a total conductance G gives the collected charge the variance 2·th·G·tw, where th is the thermal energy k_B·T. The signal-to-noise ratio is the squared mean charge divided by its variance. The energy is the mean energy dissipated in the cells during the read.

In the single column, n is the number of cells, g the conductance of each cell, and k the number of rows at the read voltage v, with the other rows at zero voltage. For signed weights, the charges of two columns with total conductances g1 and g2 are subtracted, and all rows carry v.
-/

open Real

namespace ReadEnergyAndThermalNoiseIn

/-- The energy dissipated in a column with k of its n equal cells driven is n/k times 2·k_B·T times the signal-to-noise ratio of its charge. -/
theorem partly_driven_column_energy_eq_snr_form (g th tw n k v : ℝ) (hg : 0 < g) (hth : 0 < th) (htw : 0 < tw) (hn : 0 < n) (hk : 0 < k)
    (hv : 0 < v) :
    k * g * v ^ 2 * tw = n / k * 2 * th * (k * g * v * tw) ^ 2 / (2 * th * n * g * tw) := by
  field_simp

/-- For two columns with subtracted charges, the dissipated energy minus 2·k_B·T times the signal-to-noise ratio equals 4·g1·g2·v²·tw/(g1 + g2). -/
theorem two_column_energy_excess_over_snr_term (tw g1 g2 v : ℝ) (htw : 0 < tw) (hg1 : 0 < g1) (hg2 : 0 < g2) (hv : 0 < v) :
    (g1 + g2) * v ^ 2 * tw - (g1 - g2) ^ 2 * v ^ 2 * tw / (g1 + g2) = 4 * g1 * g2 * v ^ 2 * tw / (g1 + g2) := by
  field_simp
  ring

end ReadEnergyAndThermalNoiseIn
